import Mathlib

/-!
# Boron loss from a silicon gate through its oxide

A crystallized silicon gate of thickness ell lies on an oxide of thickness dd. Dissolved boron is well mixed in the gate and leaves only through the oxide; clustered boron stays clustered and cannot enter the oxide. Boron crosses the oxide by Fickian diffusion with constant diffusion coefficient Dd. The oxide profile is quasi-steady, the boron stored in the oxide is neglected, and the substrate is a perfect sink.

Ks is the constant equilibrium ratio of the boron concentration in the oxide at the gate interface to the dissolved concentration in the gate. The coordinate x is the distance from that interface into the oxide, and tt is the anneal time. In the oxide profile, cc is the dissolved boron concentration in the gate at the moment considered; in the decay law, it is the initial one.
-/

open Real

namespace BoronLossFromASiliconGate

/-- For the linear boron profile Ks·cc·(1 − x/dd) in the oxide, the Fickian flux towards the substrate is Ks·Dd·cc/dd. -/
theorem boron_flux_of_linear_oxide_profile (x dd cc Ks Dd : ℝ) (hx : 0 < x) (hdd : 0 < dd) (hcc : 0 < cc) (hKs : 0 < Ks)
    (hDd : 0 < Dd) :
    (-Dd) * deriv (fun x ↦ Ks * cc * (1 - x / dd)) x = Ks * Dd * cc / dd := by
  have hder : HasDerivAt (fun x ↦ Ks * cc * (1 - x / dd)) _ x :=
    (((hasDerivAt_id' _).div_const dd).const_sub 1).const_mul (Ks * cc)
  rw [hder.deriv]
  ring

/-- The dissolved concentration C(tt) = cc·exp(−Ks·Dd·tt/(ell·dd)) satisfies the gate balance ell·dC/dtt = −(Ks·Dd/dd)·C. -/
theorem exponential_decay_satisfies_gate_boron_balance (tt ell dd cc Ks Dd : ℝ) (htt : 0 < tt) (hell : 0 < ell) (hdd : 0 < dd) (hcc : 0 < cc)
    (hKs : 0 < Ks) (hDd : 0 < Dd) :
    ell * deriv (fun tt ↦ cc * exp ((-Ks) * Dd * tt / (ell * dd))) tt = (-Ks) * Dd / dd * cc * exp ((-Ks) * Dd * tt / (ell * dd)) := by
  have hder : HasDerivAt (fun tt ↦ cc * exp ((-Ks) * Dd * tt / (ell * dd))) _ tt :=
    (((hasDerivAt_id' _).const_mul ((-Ks) * Dd)).div_const (ell * dd)).exp.const_mul cc
  rw [hder.deriv]
  field_simp

end BoronLossFromASiliconGate
